import Mathlib

/-!
# Contention in a cross-coupled CMOS level shifter

In a cross-coupled CMOS level shifter, a saturated NMOS pulls node X down against a PMOS with source at the high supply vh, drain at X (voltage vx) and gate at node Y (voltage vy). Both obey the square law. The PMOS has threshold magnitude vt and gain factor k = μCₒₓW/L. The NMOS has gain factor rr·k and overdrive av (low supply minus its threshold). The premises are av>0, vh>2·vt and av≤vh−vt. In the first switching stage, vy=0 and the drop uu = vh−vx rises from 0 toward vt. X has constant capacitance cap to ground. With D = (vh−vt)²−rr·av², qv is √(−D) for D<0 and sv is √D for D>0. In the partial fraction identity alone, vh denotes the integration variable of the switching time: the high supply minus vt minus uu.
-/

open Real

namespace ContentionInACrossCoupledCmos

/-- The difference of squares (vh − vt)² − (vh − 2·vt)² equals vt·(2·vh − 3·vt). This is 2/k times the PMOS triode current at vy = 0 and drop uu = vt. -/
theorem contention_difference_of_squares (vh vt : ℝ) (hvh : 0 < vh) (hvt : 0 < vt) :
    (vh - vt) ^ 2 - (vh - 2 * vt) ^ 2 = vt * (2 * vh - 3 * vt) := by
  ring

/-- The NMOS saturation current minus the PMOS triode current at vy = 0 and drop uu equals (k/2)·((vh − vt − uu)² − D), where D = (vh − vt)² − rr·av². -/
theorem net_discharge_current_completed_square (k rr av vh vt uu : ℝ) (hk : 0 < k) (hrr : 0 < rr) (hav : 0 < av) (hvh : 0 < vh)
    (hvt : 0 < vt) (huu : 0 < uu) :
    k * rr * av ^ 2 / 2 - k * ((vh - vt) * uu - uu ^ 2 / 2) = k / 2 * ((vh - vt - uu) ^ 2 - ((vh - vt) ^ 2 - rr * av ^ 2)) := by
  ring

/-- The arctangent expression for the time to reach the drop uu under strong pull-down (D = −qv²) has derivative 2·cap/(k·((vh − vt − uu)² + qv²)) with respect to uu. This is cap divided by the net discharge current. -/
theorem deriv_arctan_switching_time_wrt_drop (k cap qv vh vt uu : ℝ) (hk : 0 < k) (hcap : 0 < cap) (hqv : 0 < qv) (hvh : 0 < vh)
    (hvt : 0 < vt) (huu : 0 < uu) (hne : k * ((vh - vt - uu) ^ 2 + qv ^ 2) ≠ 0) :
    deriv (fun uu ↦ 2 * cap / (k * qv) * (arctan ((vh - vt) / qv) - arctan ((vh - vt - uu) / qv))) uu = 2 * cap / (k * ((vh - vt - uu) ^ 2 + qv ^ 2)) := by
  have hder : HasDerivAt (fun uu ↦ 2 * cap / (k * qv) * (arctan ((vh - vt) / qv) - arctan ((vh - vt - uu) / qv))) _ uu :=
    ((((hasDerivAt_id' _).const_sub (vh - vt)).div_const qv).arctan.const_sub (arctan ((vh - vt) / qv))).const_mul (2 * cap / (k * qv))
  rw [hder.deriv]
  field_simp
  ring

/-- Away from its poles, the switching-time integrand 1/(vh² − sv²) for weaker pull-down (D = sv²) equals (1/(vh − sv) − 1/(vh + sv))/(2·sv). Here vh is the integration variable. -/
theorem switching_time_integrand_partial_fractions (vh sv : ℝ) (hvh : 0 < vh) (hsv : 0 < sv) (hne : vh ^ 2 - sv ^ 2 ≠ 0)
    (hne1 : vh - sv ≠ 0) :
    1 / (vh ^ 2 - sv ^ 2) = (1 / (vh - sv) - 1 / (vh + sv)) / (2 * sv) := by
  field_simp
  ring

/-- The expression (vh − vt − vy)² − (vx − vt − vy)², which is 2/k times the PMOS triode current, has derivative −2·(vh − vx) with respect to the gate voltage vy. -/
theorem deriv_scaled_pmos_triode_current_wrt_gate_voltage (vh vt vx vy : ℝ) (hvh : 0 < vh) (hvt : 0 < vt) (hvx : 0 < vx) (hvy : 0 < vy) :
    deriv (fun vy ↦ (vh - vt - vy) ^ 2 - (vx - vt - vy) ^ 2) vy = (-2) * (vh - vx) := by
  have hder : HasDerivAt (fun vy ↦ (vh - vt - vy) ^ 2 - (vx - vt - vy) ^ 2) _ vy :=
    (((hasDerivAt_id' _).const_sub (vh - vt)).fun_pow 2).fun_sub (((hasDerivAt_id' _).const_sub (vx - vt)).fun_pow 2)
  rw [hder.deriv]
  ring

/-- The expression (vh − vt − vy)² − (vx − vt − vy)², which is 2/k times the PMOS triode current, has derivative −2·(vx − vt − vy) with respect to the voltage vx of node X. -/
theorem deriv_scaled_pmos_triode_current_wrt_node_x_voltage (vh vt vx vy : ℝ) (hvh : 0 < vh) (hvt : 0 < vt) (hvx : 0 < vx) (hvy : 0 < vy) :
    deriv (fun vx ↦ (vh - vt - vy) ^ 2 - (vx - vt - vy) ^ 2) vx = (-2) * (vx - vt - vy) := by
  have hder : HasDerivAt (fun vx ↦ (vh - vt - vy) ^ 2 - (vx - vt - vy) ^ 2) _ vx :=
    ((((hasDerivAt_id' _).sub_const vt).sub_const vy).fun_pow 2).const_sub ((vh - vt - vy) ^ 2)
  rw [hder.deriv]
  ring

/-- The critical NMOS-to-PMOS strength ratio vt·(2·vh − 3·vt)/av² has derivative 2·(vh − 3·vt)/av² with respect to the PMOS threshold magnitude vt. -/
theorem deriv_critical_ratio_wrt_pmos_threshold (av vh vt : ℝ) (hav : 0 < av) (hvh : 0 < vh) (hvt : 0 < vt) :
    deriv (fun vt ↦ vt * (2 * vh - 3 * vt) / av ^ 2) vt = 2 * (vh - 3 * vt) / av ^ 2 := by
  have hder : HasDerivAt (fun vt ↦ vt * (2 * vh - 3 * vt) / av ^ 2) _ vt :=
    ((hasDerivAt_id' _).fun_mul (((hasDerivAt_id' _).const_mul 3).const_sub (2 * vh))).div_const (av ^ 2)
  rw [hder.deriv]
  ring

end ContentionInACrossCoupledCmos
